import Mathlib

/-!
# Edge motion and mean voltage of a dual-frequency sheath

A sheath with uniform, constant ion density n and no electrons lies between an electrode and a plasma. Its edge is at the distance s(t) = s₀ + a cos(w1 t) + b cos(w2 t + ph) from the electrode. Here t is the time, a and b are the amplitudes of the edge motion at the low and the high angular frequency w1 and w2, and ph is a phase. The sheath voltage is K s², with K = e n/(2ε₀), the ion charge e and the vacuum permittivity ε₀.

For the voltage ratio, w2/w1 is taken as irrational and the greatest lower bound of s(t) as zero, so that s₀ = a + b. The long-time mean of the voltage is then K(3a²/2 + 3b²/2 + 2ab), and its least upper bound is 4K(a + b)². The factor K cancels in the ratio.
-/

open Real

namespace EdgeMotionAndMeanVoltageOf

/-- The velocity of the sheath edge, counted positive towards the electrode, is the sum of two sine oscillations with amplitudes w1·a and w2·b. -/
theorem sheath_edge_velocity_towards_electrode (a b w1 w2 t ph : ℝ) (ha : 0 < a) (hb : 0 < b) (hw1 : 0 < w1) (hw2 : 0 < w2) :
    -deriv (fun t ↦ a * cos (w1 * t) + b * cos (w2 * t + ph)) t = w1 * a * sin (w1 * t) + w2 * b * sin (w2 * t + ph) := by
  have hder : HasDerivAt (fun t ↦ a * cos (w1 * t) + b * cos (w2 * t + ph)) _ t :=
    (((hasDerivAt_id' _).const_mul w1).cos.const_mul a).fun_add ((((hasDerivAt_id' _).const_mul w2).add_const ph).cos.const_mul b)
  rw [hder.deriv]
  ring

/-- The ratio of the mean sheath voltage to the least upper bound of the voltage equals 3/8 minus ab/(4(a + b)²). -/
theorem mean_to_supremum_voltage_ratio (a b : ℝ) (ha : 0 < a) (hb : 0 < b) :
    (3 * a ^ 2 / 2 + 3 * b ^ 2 / 2 + 2 * a * b) / (4 * (a + b) ^ 2) = 3 / 8 - a * b / (4 * (a + b) ^ 2) := by
  field_simp
  ring

end EdgeMotionAndMeanVoltageOf
